import Mathlib

/-!
# Saturated surface reaction and step coverage in a blind via

A precursor diffuses into a cylindrical blind via and is consumed on its side wall, where it deposits a thin film. Transport is steady with constant diffusivity, and consumption on the floor is neglected. The concentration relative to its value at the mouth is cc. The consumption flux on the wall is proportional to cc/(1 + kk·cc), where kk is the dimensionless saturation constant. Relative to its value at the mouth, this flux is (1 + kk)·cc/(1 + kk·cc).

Step coverage is the film thickness on the wall at the floor edge divided by that at the mouth. The symbol bb is a positive lower bound on the relative concentration at the floor, bb = 1 − 2R₀L²/(d·D·C₀), with consumption flux R₀ and concentration C₀ at the mouth, via depth L, via diameter d and diffusivity D. The corresponding lower bound on step coverage is (1 + kk)·bb/(1 + kk·bb).
-/

open Real

namespace SaturatedSurfaceReactionAndStepCoverage

/-- The derivative of the relative consumption flux with respect to the relative concentration cc is (1 + kk)/(1 + kk·cc)². -/
theorem deriv_relative_consumption_flux_wrt_concentration (kk cc : ℝ) (hkk : 0 < kk) (hcc : 0 < cc) :
    deriv (fun cc ↦ (1 + kk) * cc / (1 + kk * cc)) cc = (1 + kk) / (1 + kk * cc) ^ 2 := by
  have hder : HasDerivAt (fun cc ↦ (1 + kk) * cc / (1 + kk * cc)) _ cc :=
    ((hasDerivAt_id' _).const_mul (1 + kk)).fun_div (((hasDerivAt_id' _).const_mul kk).const_add 1) (by positivity)
  rw [hder.deriv]
  ring

/-- The difference between the relative consumption flux at the mouth, which is 1, and that at relative concentration cc is (1 − cc)/(1 + kk·cc). -/
theorem one_sub_relative_consumption_flux (kk cc : ℝ) (hkk : 0 < kk) (hcc : 0 < cc) :
    1 - (1 + kk) * cc / (1 + kk * cc) = (1 - cc) / (1 + kk * cc) := by
  field_simp
  ring

/-- At fixed bb, the derivative of the lower bound on step coverage with respect to the saturation constant kk is bb·(1 − bb)/(1 + kk·bb)². -/
theorem deriv_step_coverage_bound_wrt_saturation_constant (kk bb : ℝ) (hkk : 0 < kk) (hbb : 0 < bb) :
    deriv (fun kk ↦ (1 + kk) * bb / (1 + kk * bb)) kk = bb * (1 - bb) / (1 + kk * bb) ^ 2 := by
  have hder : HasDerivAt (fun kk ↦ (1 + kk) * bb / (1 + kk * bb)) _ kk :=
    (((hasDerivAt_id' _).const_add 1).mul_const bb).fun_div (((hasDerivAt_id' _).mul_const bb).const_add 1) (by positivity)
  rw [hder.deriv]
  ring

end SaturatedSurfaceReactionAndStepCoverage
